import Mathlib

/-!
# Mean and spread of a ferroelectric transistor weight under random pulses

A ferroelectric transistor stores a weight w, its channel conductance minus a reference conductance. By assumption, a potentiating pulse takes w to w + sA·(1 − w/sP) and a depressing pulse takes w to w − sB·(1 + w/sQ); each has probability 1/2, independently of the past. So sA and sB are the step sizes at w = 0, and the steps vanish at w = sP and w = −sQ respectively. The ratios are sal = sA/sP and sbe = sB/sQ. At the symmetry point sws = (sA − sB)/(sal + sbe) both steps have the same size sg. Before a pulse the weight is sws + y, with y > 0; xup and xdn are its displacements from sws after a potentiating and a depressing pulse. In the symmetric device, sB = sA and sP = sQ = sW, and the stationary variance of w is sA²/(2·sA/sW − (sA/sW)²).
-/

open Real

namespace MeanAndSpreadOfAFerroelectric

/-- For a weight that starts a distance y above the symmetry point, the mean displacement after one random pulse is y times 1 − (sal + sbe)/2. -/
theorem mean_displacement_after_one_pulse (sA sB sP sQ y sal sbe sws xdn xup : ℝ) (hsA : 0 < sA) (hsB : 0 < sB) (hsP : 0 < sP)
    (hsQ : 0 < sQ) (hy : 0 < y) (esal : sal = sA / sP) (esbe : sbe = sB / sQ)
    (esws : sws = (sA - sB) / (sal + sbe))
    (exdn : xdn = sws + y - sB * (1 + (sws + y) / sQ) - sws)
    (exup : xup = sws + y + sA * (1 - (sws + y) / sP) - sws) :
    (xup + xdn) / 2 = (1 - (sal + sbe) / 2) * y := by
  subst exup exdn esws esbe esal
  field_simp
  ring

/-- For a weight that starts a distance y above the symmetry point, the mean square displacement after one random pulse is a quadratic polynomial in y. Its constant term is sg², the square of the step size at the symmetry point. -/
theorem mean_square_displacement_after_one_pulse (sA sB sP sQ y sal sbe sws sg xdn xup : ℝ) (hsA : 0 < sA) (hsB : 0 < sB) (hsP : 0 < sP)
    (hsQ : 0 < sQ) (hy : 0 < y) (esal : sal = sA / sP) (esbe : sbe = sB / sQ)
    (esws : sws = (sA - sB) / (sal + sbe)) (esg : sg = sA * (1 - sws / sP))
    (exdn : xdn = sws + y - sB * (1 + (sws + y) / sQ) - sws)
    (exup : xup = sws + y + sA * (1 - (sws + y) / sP) - sws) :
    (xup ^ 2 + xdn ^ 2) / 2 = ((1 - sal) ^ 2 + (1 - sbe) ^ 2) / 2 * y ^ 2 + sg * (sbe - sal) * y + sg ^ 2 := by
  subst exup exdn esg esws esbe esal
  field_simp
  ring

/-- The expression for the stationary variance of the symmetric device simplifies to sA·sW/(2 − sA/sW), provided the denominators are nonzero. -/
theorem symmetric_device_variance_simplified (sA sW : ℝ) (hsA : 0 < sA) (hsW : 0 < sW) (hne : 2 * sA / sW - (sA / sW) ^ 2 ≠ 0)
    (hne1 : 2 - sA / sW ≠ 0) :
    sA ^ 2 / (2 * sA / sW - (sA / sW) ^ 2) = sA * sW / (2 - sA / sW) := by
  field_simp

end MeanAndSpreadOfAFerroelectric
